import Mathlib

/-!
# Elastic closure of a wavy gap between two wafers

Two wafers, flat isotropic linear elastic layers, close a small wavy gap between them. The interface is frictionless and the back faces are traction-free.

For one wafer of thickness d and a wave of wavenumber k along x, the Airy stress function is F(z) cos kx, with z measured from the back face. Up to a constant factor, F is the expression in t = kz used below, and q = kd is the value of t at the bonding face. The normal traction is proportional to F, the shear traction to its derivative.

For the pair, Sa and Sb are the stiffnesses of the two bonding faces for this wave (normal traction per normal displacement), hh is the gap amplitude, u is the displacement amplitude of the first wafer into the gap, and hh − u is that of the second. Amplitudes are real.
-/

open Real

namespace ElasticClosureOfAWavyGap

/-- The stress-function profile is zero at the back face, t = 0, so the normal traction vanishes there. -/
theorem stress_profile_zero_at_back_face (q : ℝ) (hq : 0 < q) :
    (-(sinh q + q * cosh q)) * (0 * cosh 0 - sinh 0) + q * sinh q * 0 * sinh 0 = 0 := by
  norm_num

/-- The derivative of the stress-function profile with respect to t is zero at the back face, t = 0, so the shear traction vanishes there. -/
theorem stress_profile_deriv_zero_at_back_face (q : ℝ) (hq : 0 < q) :
    deriv (fun t ↦ (-(sinh q + q * cosh q)) * (t * cosh t - sinh t) + q * sinh q * t * sinh t) 0 = 0 := by
  have hder : HasDerivAt (fun t ↦ (-(sinh q + q * cosh q)) * (t * cosh t - sinh t) + q * sinh q * t * sinh t) _ 0 :=
    ((((hasDerivAt_id' _).fun_mul (hasDerivAt_id' _).cosh).fun_sub (hasDerivAt_id' _).sinh).const_mul (-(sinh q + q * cosh q))).fun_add (((hasDerivAt_id' _).const_mul (q * sinh q)).fun_mul (hasDerivAt_id' _).sinh)
  rw [hder.deriv]
  norm_num

/-- The derivative of the stress-function profile with respect to t is zero at the bonding face, t = q, so the shear traction vanishes there too. -/
theorem stress_profile_deriv_zero_at_bonding_face (q : ℝ) (hq : 0 < q) :
    deriv (fun t ↦ (-(sinh q + q * cosh q)) * (t * cosh t - sinh t) + q * sinh q * t * sinh t) q = 0 := by
  have hder : HasDerivAt (fun t ↦ (-(sinh q + q * cosh q)) * (t * cosh t - sinh t) + q * sinh q * t * sinh t) _ q :=
    ((((hasDerivAt_id' _).fun_mul (hasDerivAt_id' _).cosh).fun_sub (hasDerivAt_id' _).sinh).const_mul (-(sinh q + q * cosh q))).fun_add (((hasDerivAt_id' _).const_mul (q * sinh q)).fun_mul (hasDerivAt_id' _).sinh)
  rw [hder.deriv]
  ring

/-- The sum of stiffness times squared displacement over both wafers, which is proportional to their elastic energy, equals a square that vanishes at u = Sb·hh/(Sa + Sb) plus the series stiffness Sa·Sb/(Sa + Sb) times the squared gap amplitude. -/
theorem closure_energy_complete_square (Sa Sb u hh : ℝ) (hSa : 0 < Sa) (hSb : 0 < Sb) :
    Sa * u ^ 2 + Sb * (hh - u) ^ 2 = (Sa + Sb) * (u - Sb * hh / (Sa + Sb)) ^ 2 + Sa * Sb * hh ^ 2 / (Sa + Sb) := by
  field_simp
  ring

end ElasticClosureOfAWavyGap
